import Mathlib

/-!
# Two-shell model of the particle-particle ladder in the electron gas

Two opposite-spin electrons at zero momentum in a periodic cube of side L (atomic units, k₀ = 2π/L) scatter into two shells of plane waves: 12 inner vectors of type k₀(1,1,0) and 6 outer vectors of type k₀(n,0,0). The outer-shell index n is an integer ≥ 2 in the model and any positive real here. The amplitudes obey the linear ladder equation, divided by k₀². The interaction for a momentum transfer k₀m is then g/|m|², with coupling g = L/(4π³).

Without the outer shell, the common inner amplitude t0S satisfies aS·t0S = −g/2, where aS = 2 + 79g/24 is the kinetic term plus the ladder coupling within the inner shell; these expressions are taken as premises. The on-top amplitude, the pair function at zero electron separation relative to its uncorrelated value, is 1 + 12·t0S. AonS denotes (48 − 65g)/(48 + 79g).
-/

open Real

namespace TwoShellModelOfTheParticle

/-- The inverse squared distances from an outer vector to its five partners, four at squared distance 2n² and one at 4n² in units of k₀², add up to 9/(4n²). -/
theorem outer_shell_inverse_square_distance_sum (n : ℝ) (hn : 0 < n) :
    4 / (2 * n ^ 2) + 1 / (4 * n ^ 2) = 9 / (4 * n ^ 2) := by
  ring

/-- For positive coupling g and inner amplitude t0S = −g/(2·aS) with aS = 2 + 79g/24, the on-top amplitude 1 + 12·t0S of the inner shell alone equals (48 − 65g)/(48 + 79g). -/
theorem inner_shell_on_top_amplitude_closed_form (g AonS aS t0S : ℝ) (hg : 0 < g) (eAonS : AonS = (48 - 65 * g) / (48 + 79 * g))
    (eaS : aS = 2 + 79 * g / 24) (et0S : t0S = (-g) / (2 * aS)) :
    1 + 12 * t0S = AonS := by
  subst et0S eaS eAonS
  field_simp
  ring

end TwoShellModelOfTheParticle
